import Mathlib

/-!
# Stationary roughness of an etched edge under smoothing and cycle noise

An etched edge is a profile h(x) of period Ls with a finite band of Fourier modes. Each cycle smooths it by ∂h/∂τ = −d + bs·∂²h/∂x² (0 ≤ τ ≤ 1), where d is a straight edge's recess and bs the smoothing coefficient. Independent zero-mean white noise of spectral density Ss is then added. At wavenumber ks > 0, the two-sided spectrum P (Ls times the mean squared Fourier amplitude) changes per cycle as P ↦ exp(−ys)·P + Ss, where ys = 2·bs·ks².

Two expressions are taken as given. The long-wave variance W² = Ss·Ls/(24·bs) is Ss/(2·bs·ks²) summed over all nonzero modes, without cutoff, and divided by Ls. The relaxation number N* = Ls²/(8π²·bs) counts the cycles in which the slowest mode's departure from its stationary spectrum falls by a factor e.
-/

open Real

namespace StationaryRoughnessOfAnEtchedEdge

/-- The spectrum P∞ = Ss/(1 − exp(−2·bs·ks²)) is unchanged by one cycle: multiplying it by the damping factor exp(−2·bs·ks²) and adding the noise density Ss gives P∞ again. -/
theorem stationary_spectrum_is_fixed_point_of_cycle (ks bs Ss : ℝ) (hks : 0 < ks) (hbs : 0 < bs) (hSs : 0 < Ss)
    (hne : 1 - exp ((-2) * bs * ks ^ 2) ≠ 0) :
    exp ((-2) * bs * ks ^ 2) * Ss / (1 - exp ((-2) * bs * ks ^ 2)) + Ss = Ss / (1 - exp ((-2) * bs * ks ^ 2)) := by
  grind

/-- For ys > 0, the ratio of the stationary spectrum to the noise density, 1/(1 − exp(−ys)), equals 1 + 1/(exp(ys) − 1). -/
theorem stationary_spectrum_factor_eq_one_add_inv_exp_sub_one (ys : ℝ) (hys : 0 < ys) (hne : 1 - exp (-ys) ≠ 0) (hne1 : exp ys - 1 ≠ 0) :
    1 / (1 - exp (-ys)) = 1 + 1 / (exp ys - 1) := by
  simp only [Real.exp_add, Real.exp_sub, Real.exp_neg]
  field_simp
  ring

/-- The expressions for the long-wave variance, W² = Ss·Ls/(24·bs), and the relaxation number, N* = Ls²/(8π²·bs), satisfy (π²/3)·(Ss/Ls)·N* = W². -/
theorem long_wave_variance_in_terms_of_relaxation_number (bs Ss Ls : ℝ) (hbs : 0 < bs) (hSs : 0 < Ss) (hLs : 0 < Ls) :
    π ^ 2 / 3 * Ss / Ls * Ls ^ 2 / (8 * π ^ 2 * bs) = Ss * Ls / (24 * bs) := by
  field_simp
  ring

end StationaryRoughnessOfAnEtchedEdge
